import Mathlib

/-!
# Damaged fraction of a crystal under an ion beam at constant flux

A model layer of GaN is irradiated with gold ions at steady, uniform flux and fixed temperature, and viewed at one depth. The variable x is the ion fluence and f is the damaged area fraction. During a fluence step dx, a perfect region becomes damaged with probability d·dx and a damaged region is restored with probability a·dx; thus d is the damage cross-section and a the removal cross-section. The assumed balance is f′(x) = d·(1 − f) − a·f.

Restoration is triggered by thermally mobile defects whose density is taken as steady, so a depends on the flux but stays constant during a run. In the theorems, y0 is the initial damaged fraction, fx is the damaged fraction at fluence x, and d/(a + d) is the saturation level. The derivative is taken with respect to x.
-/

open Real

namespace DamagedFractionOfACrystalUnder

/-- For positive a, d, y0 and x, the damaged fraction fx = d/(a + d) + (y0 − d/(a + d))·exp(−(a + d)·x) has a derivative with respect to fluence equal to d·(1 − fx) − a·fx, damage creation minus damage removal. -/
theorem exponential_damage_curve_satisfies_damage_balance (a d x y0 fx : ℝ) (ha : 0 < a) (hd : 0 < d) (hx : 0 < x) (hy0 : 0 < y0)
    (efx : fx = d / (a + d) + (y0 - d / (a + d)) * exp ((-(a + d)) * x)) :
    deriv (fun x ↦ d / (a + d) + (y0 - d / (a + d)) * exp ((-(a + d)) * x)) x = d * (1 - fx) - a * fx := by
  subst efx
  have hder : HasDerivAt (fun x ↦ d / (a + d) + (y0 - d / (a + d)) * exp ((-(a + d)) * x)) _ x :=
    (((hasDerivAt_id' _).const_mul (-(a + d))).exp.const_mul (y0 - d / (a + d))).const_add (d / (a + d))
  rw [hder.deriv]
  field_simp
  ring

/-- For positive a, d and y0, the exponential damage curve takes the value y0 at zero fluence. -/
theorem exponential_damage_curve_starts_at_initial_fraction (a d y0 : ℝ) (ha : 0 < a) (hd : 0 < d) (hy0 : 0 < y0) :
    d / (a + d) + (y0 - d / (a + d)) * exp ((-(a + d)) * 0) = y0 := by
  norm_num

end DamagedFractionOfACrystalUnder
